import Mathlib

/-!
# By-product site blocking in atomic layer deposition along a flow channel

In atomic layer deposition, precursor in plug flow between two plates adsorbs irreversibly, each molecule releasing nu by-product molecules that can block sites. Initially all sites are free; no by-product enters. kap is the by-product's adsorption rate constant divided by the precursor's, k_p. xi is distance from the inlet in units of vh/(2σk_BTk_p) (velocity v, gap h, site density σ, temperature T). sv is the free-site fraction phiG integrated over reduced position from 0 to xi. Divided by the inlet precursor pressure, the precursor pressure is ys and the by-product pressure zs = z(sv); zx = z(xi). Ws = W(sv) = (1+nu)(1−exp(−sv))−zs equals −∂sv/∂τ, with τ the dimensionless inlet dose; Wx = W(xi). thG is the precursor coverage, thinf its saturated value, rbar the weighted mean of the competition ratio r = kap·zs/ys, and uz = 1−exp(−xi).
-/

open Real

namespace ByProductSiteBlockingInAtomic

/-- For kap ≠ 1, the reduced by-product pressure zs = nu·(exp(−sv) − exp(−kap·sv))/(kap − 1) has derivative nu·ys − kap·zs with respect to sv, that is, release minus readsorption. -/
theorem byproduct_pressure_satisfies_balance (sv nu kap ys zs : ℝ) (hsv : 0 < sv) (hnu : 0 < nu) (hkap : 0 < kap) (hne : kap - 1 ≠ 0)
    (eys : ys = exp (-sv)) (ezs : zs = nu * (exp (-sv) - exp ((-kap) * sv)) / (kap - 1)) :
    deriv (fun sv ↦ nu * (exp (-sv) - exp ((-kap) * sv)) / (kap - 1)) sv = nu * ys - kap * zs := by
  subst ezs eys
  have hder : HasDerivAt (fun sv ↦ nu * (exp (-sv) - exp ((-kap) * sv)) / (kap - 1)) _ sv :=
    (((hasDerivAt_id' _).fun_neg.exp.fun_sub ((hasDerivAt_id' _).const_mul (-kap)).exp).const_mul nu).div_const (kap - 1)
  rw [hder.deriv]
  field_simp
  ring

/-- For kap ≠ 1, the competition ratio r = nu·kap·(1 − exp(−(kap − 1)·sv))/(kap − 1) has derivative nu·kap·exp(−(kap − 1)·sv) with respect to sv. -/
theorem competition_ratio_derivative (sv nu kap : ℝ) (hsv : 0 < sv) (hnu : 0 < nu) (hkap : 0 < kap) (hne : kap - 1 ≠ 0) :
    deriv (fun sv ↦ nu * kap * (1 - exp ((-(kap - 1)) * sv)) / (kap - 1)) sv = nu * kap * exp ((-(kap - 1)) * sv) := by
  have hder : HasDerivAt (fun sv ↦ nu * kap * (1 - exp ((-(kap - 1)) * sv)) / (kap - 1)) _ sv :=
    ((((hasDerivAt_id' _).const_mul (-(kap - 1))).exp.const_sub 1).const_mul (nu * kap)).div_const (kap - 1)
  rw [hder.deriv]
  field_simp

/-- For kap ≠ 1, the derivative of the precursor coverage (exp(−sv) − exp(−xi))/Wx with respect to sv, multiplied by −Ws, equals the reduced adsorption rate ys·phiG, where phiG = Ws/Wx. -/
theorem precursor_coverage_satisfies_rate_equation (sv xi nu kap zs Ws Wx phiG ys : ℝ) (hsv : 0 < sv) (hxi : 0 < xi) (hnu : 0 < nu)
    (hkap : 0 < kap) (hne : kap - 1 ≠ 0) (hne1 : Wx ≠ 0)
    (hne2 : (1 + nu) * (1 - exp (-xi)) - nu * (exp (-xi) - exp ((-kap) * xi)) / (kap - 1) ≠ 0)
    (ezs : zs = nu * (exp (-sv) - exp ((-kap) * sv)) / (kap - 1))
    (eWs : Ws = (1 + nu) * (1 - exp (-sv)) - zs)
    (eWx : Wx = (1 + nu) * (1 - exp (-xi)) - nu * (exp (-xi) - exp ((-kap) * xi)) / (kap - 1))
    (ephiG : phiG = Ws / Wx) (eys : ys = exp (-sv)) :
    deriv (fun sv ↦ (exp (-sv) - exp (-xi)) / ((1 + nu) * (1 - exp (-xi)) - nu * (exp (-xi) - exp ((-kap) * xi)) / (kap - 1))) sv * (-Ws) = ys * phiG := by
  subst eys ephiG eWx eWs ezs
  have hder : HasDerivAt (fun sv ↦ (exp (-sv) - exp (-xi)) / ((1 + nu) * (1 - exp (-xi)) - nu * (exp (-xi) - exp ((-kap) * xi)) / (kap - 1))) _ sv :=
    ((hasDerivAt_id' _).fun_neg.exp.sub_const (exp (-xi))).div_const ((1 + nu) * (1 - exp (-xi)) - nu * (exp (-xi) - exp ((-kap) * xi)) / (kap - 1))
  rw [hder.deriv]
  ring

/-- For kap ≠ 1, the saturated precursor coverage (1 − exp(−xi))/Wx equals 1/(1 + rbar), where rbar = nu − zx/(1 − exp(−xi)). -/
theorem saturated_coverage_from_mean_competition_ratio (xi nu kap zx rbar Wx thinf : ℝ) (hxi : 0 < xi) (hnu : 0 < nu) (hkap : 0 < kap)
    (hne : kap - 1 ≠ 0) (hne1 : 1 - exp (-xi) ≠ 0) (hne2 : Wx ≠ 0) (hne3 : 1 + rbar ≠ 0)
    (ezx : zx = nu * (exp (-xi) - exp ((-kap) * xi)) / (kap - 1))
    (erbar : rbar = nu - zx / (1 - exp (-xi)))
    (eWx : Wx = (1 + nu) * (1 - exp (-xi)) - nu * (exp (-xi) - exp ((-kap) * xi)) / (kap - 1))
    (ethinf : thinf = (1 - exp (-xi)) / Wx) :
    thinf = 1 / (1 + rbar) := by
  subst ethinf eWx erbar ezx
  field_simp
  ring

/-- For kap ≠ 1, the relative shortfall of the precursor coverage from saturation, 1 − thG/thinf, equals (1 − exp(−sv))/(1 − exp(−xi)). -/
theorem relative_shortfall_from_saturation (sv xi nu kap Wx thG thinf : ℝ) (hsv : 0 < sv) (hxi : 0 < xi) (hnu : 0 < nu)
    (hkap : 0 < kap) (hne : kap - 1 ≠ 0) (hne1 : Wx ≠ 0) (hne2 : thinf ≠ 0)
    (hne3 : 1 - exp (-xi) ≠ 0)
    (eWx : Wx = (1 + nu) * (1 - exp (-xi)) - nu * (exp (-xi) - exp ((-kap) * xi)) / (kap - 1))
    (ethG : thG = (exp (-sv) - exp (-xi)) / Wx) (ethinf : thinf = (1 - exp (-xi)) / Wx) :
    1 - thG / thinf = (1 - exp (-sv)) / (1 - exp (-xi)) := by
  subst ethinf ethG eWx
  grind

/-- For kap ≠ 1, at saturation at position xi, the by-product released per site, nu·thinf, minus that readsorbed per site, 1 − thinf, equals zx/Wx. -/
theorem byproduct_released_minus_readsorbed_per_site (xi nu kap Wx thinf zx : ℝ) (hxi : 0 < xi) (hnu : 0 < nu) (hkap : 0 < kap)
    (hne : kap - 1 ≠ 0) (hne1 : Wx ≠ 0)
    (eWx : Wx = (1 + nu) * (1 - exp (-xi)) - nu * (exp (-xi) - exp ((-kap) * xi)) / (kap - 1))
    (ethinf : thinf = (1 - exp (-xi)) / Wx)
    (ezx : zx = nu * (exp (-xi) - exp ((-kap) * xi)) / (kap - 1)) :
    nu * thinf - (1 - thinf) = zx / Wx := by
  subst ezx ethinf eWx
  grind

/-- For nu = 1 and kap = 2, the competition ratio evaluated at sv = xi equals 2·uz. -/
theorem competition_ratio_for_nu_one_kap_two (xi uz : ℝ) (hxi : 0 < xi) (euz : uz = 1 - exp (-xi)) :
    1 * 2 * (1 - exp ((-(2 - 1)) * xi)) / (2 - 1) = 2 * uz := by
  subst euz
  ring

end ByProductSiteBlockingInAtomic
